import Mathlib

/-!
# Velocity-feedback cooling of a membrane mode

A linear, viscously damped membrane mode is cooled by velocity feedback. The feedback acts on a displacement reading with white sensor noise, uncorrelated with the classical thermal force. T is the bath temperature, g the feedback damping in units of the natural damping, and sp = 1 + g. B = k·w·Sₙ/(4·k_B·Q), with stiffness k, undamped angular resonance frequency w, one-sided sensor noise density Sₙ per hertz, Boltzmann constant k_B and quality factor Q. The natural damping rate is gam = w/Q, and u is the angular frequency at which a spectrum is evaluated.

The mode temperature, k/k_B times the mean square of the true displacement, is taken as (T + B·g²)/(1 + g). The in-loop temperature, obtained likewise from the spectrum of the reading minus the flat background Sₙ, is taken as (T − B·g·(g + 2))/(1 + g).
-/

open Real

namespace VelocityFeedbackCoolingOfAMembrane

/-- The derivative of the mode temperature with respect to the gain g is (B·g² + 2·B·g − T)/(1 + g)². -/
theorem deriv_mode_temperature_wrt_gain (g T B : ℝ) (hg : 0 < g) (hT : 0 < T) (hB : 0 < B) :
    deriv (fun g ↦ (T + B * g ^ 2) / (1 + g)) g = (B * g ^ 2 + 2 * B * g - T) / (1 + g) ^ 2 := by
  have hder : HasDerivAt (fun g ↦ (T + B * g ^ 2) / (1 + g)) _ g :=
    ((((hasDerivAt_id' _).fun_pow 2).const_mul B).const_add T).fun_div ((hasDerivAt_id' _).const_add 1) (by positivity)
  rw [hder.deriv]
  ring

/-- At the gain √(1 + T/B) − 1, the mode temperature equals 2·B times that gain. -/
theorem mode_temperature_at_optimal_gain (T B : ℝ) (hT : 0 < T) (hB : 0 < B) (hne : 1 + (√(1 + T / B) - 1) ≠ 0) :
    (T + B * (√(1 + T / B) - 1) ^ 2) / (1 + (√(1 + T / B) - 1)) = 2 * B * (√(1 + T / B) - 1) := by
  grind

/-- Written with the total damping sp in units of the natural damping, the mode temperature is a term inversely proportional to sp plus a term proportional to sp, minus the constant 2·B. -/
theorem mode_temperature_in_terms_of_total_damping (T B sp : ℝ) (hT : 0 < T) (hB : 0 < B) (hsp : 0 < sp) :
    (T + B * (sp - 1) ^ 2) / sp = (T + B) / sp + B * sp - 2 * B := by
  field_simp
  ring

/-- The squared magnitude of the factor multiplying the sensor noise in the reading, minus one, equals a single fraction with numerator −gam²·g·(g + 2)·u² and the closed-loop resonance denominator. -/
theorem in_loop_noise_gain_sub_one (u w gam g : ℝ) (hu : 0 < u) (hw : 0 < w) (hgam : 0 < gam) (hg : 0 < g)
    (hne : (w ^ 2 - u ^ 2) ^ 2 + (1 + g) ^ 2 * gam ^ 2 * u ^ 2 ≠ 0) :
    ((w ^ 2 - u ^ 2) ^ 2 + gam ^ 2 * u ^ 2) / ((w ^ 2 - u ^ 2) ^ 2 + (1 + g) ^ 2 * gam ^ 2 * u ^ 2) - 1 = (-gam ^ 2) * g * (g + 2) * u ^ 2 / ((w ^ 2 - u ^ 2) ^ 2 + (1 + g) ^ 2 * gam ^ 2 * u ^ 2) := by
  field_simp
  ring

/-- The in-loop temperature equals the mode temperature minus 2·B·g. -/
theorem in_loop_temperature_eq_mode_temperature_sub (g T B : ℝ) (hg : 0 < g) (hT : 0 < T) (hB : 0 < B) :
    (T - B * g * (g + 2)) / (1 + g) = (T + B * g ^ 2) / (1 + g) - 2 * B * g := by
  field_simp
  ring

/-- At the gain √(1 + T/B) − 1, the in-loop temperature is zero. -/
theorem in_loop_temperature_zero_at_optimal_gain (T B : ℝ) (hT : 0 < T) (hB : 0 < B) (hne : 1 + (√(1 + T / B) - 1) ≠ 0) :
    (T - B * (√(1 + T / B) - 1) * (√(1 + T / B) - 1 + 2)) / (1 + (√(1 + T / B) - 1)) = 0 := by
  grind

end VelocityFeedbackCoolingOfAMembrane
